import Mathlib

/-!
# Pyrometer reading of a narrow hot stripe: curvature term and wavelength dependence

A narrow-band pyrometer averages radiance over a view of width W centred on a hot stripe with temperature T(y) = Tₚ − ΔT·y²/w², where ΔT is the drop at y = w. Wien's law holds, with c₂ = hc/k_B and a constant, correctly set emissivity.

The variable l1 is the wavelength λ, q1 is 1/β = λTₚ/c₂, and s = (y/w)·√(c₂ΔT/(λTₚ²)) is the scaled position. The radiance relative to its peak is exp(−s²/(1 − q1·s²)), which becomes the Gaussian exp(−s²) at q1 = 0.

A patch at Tₚ emitting as much light as this whole Gaussian has width b = w·√(πλTₚ²/(c₂ΔT)). With a dark remainder and b < W, the reading Tₐ obeys c₂(1/Tₐ − 1/Tₚ) = λ·ln(W/b). The wavelength-independent constant g1 = (W/w)·√(c₂ΔT/(πTₚ²)) is defined so that W/b = g1/√l1.
-/

open Real

namespace PyrometerReadingOfANarrowHot

/-- At fixed scaled position s, the derivative of the relative radiance exp(−s²/(1 − q1·s²)) with respect to q1 = 1/β, taken at q1 = 0, is −s⁴·exp(−s²). -/
theorem relative_radiance_first_order_coefficient_in_inverse_beta (s : ℝ) (hne : 1 - 0 * s ^ 2 ≠ 0) :
    deriv (fun q1 ↦ exp ((-s ^ 2) / (1 - q1 * s ^ 2))) 0 = (-s ^ 4) * exp (-s ^ 2) := by
  have hder : HasDerivAt (fun q1 ↦ exp ((-s ^ 2) / (1 - q1 * s ^ 2))) _ 0 :=
    ((hasDerivAt_const _ (-s ^ 2)).fun_div (((hasDerivAt_id' _).mul_const (s ^ 2)).const_sub 1) (by positivity)).exp
  rw [hder.deriv]
  ring

/-- For a ratio of view width to patch width W/b = g1/√λ, with g1 > 0 fixed and wavelength λ = l1 > 0, the derivative of λ·ln(W/b) with respect to λ is ln(W/b) − 1/2. -/
theorem wavelength_derivative_of_wavelength_mul_log_width_ratio (l1 g1 : ℝ) (hl1 : 0 < l1) (hg1 : 0 < g1) :
    deriv (fun l1 ↦ l1 * log (g1 / √l1)) l1 = log (g1 / √l1) - 1 / 2 := by
  have hder : HasDerivAt (fun l1 ↦ l1 * log (g1 / √l1)) _ l1 :=
    (hasDerivAt_id' _).fun_mul (((hasDerivAt_const _ g1).fun_div ((hasDerivAt_id' _).sqrt (by positivity)) (by positivity)).log (by positivity))
  rw [hder.deriv]
  field_simp
  rw [Real.sq_sqrt (by positivity)]
  ring

end PyrometerReadingOfANarrowHot
